import Mathlib

/-!
# Small-gap polarisability of a dimerised chain in terms of the gap and the decay length

Polyacetylene is modelled as a straight chain of spacing ℓ with one orbital and one independent electron per site. The hopping elements alternate between −ts(1 + ds) and −ts(1 − ds), where ts > 0 is the mean hopping energy and ds, between 0 and 1, is the dimerisation. The band gap is 4·ts·ds. The charge-flow couplings between sites are bounded by an exponential with any decay length greater than ξ = ℓ/ln((1 + ds)/(1 − ds)); for small ds, ξ/ℓ ≈ 1/(2·ds).

As ds → 0, the polarisability per site along the chain, divided by e₀²ℓ² (e₀ is the elementary charge), has the limiting form 1/(6π·ts·ds²). This form and the expressions for the gap and ξ are taken as given. The theorems rewrite the limiting form algebraically, for positive ts and ds.
-/

open Real

namespace SmallGapPolarisabilityOfADimerised

/-- The limiting form 1/(6π·ts·ds²) of the polarisability per site, in units of e₀²ℓ², equals 8·ts/(3π·E_g²), where E_g = 4·ts·ds is the band gap. -/
theorem limiting_polarisability_in_terms_of_gap (ts ds : ℝ) (hts : 0 < ts) (hds : 0 < ds) :
    1 / (6 * π * ts * ds ^ 2) = 8 * ts / (3 * π * (4 * ts * ds) ^ 2) := by
  field_simp
  ring

/-- The limiting form 1/(6π·ts·ds²) of the polarisability per site, in units of e₀²ℓ², equals 2(ξ/ℓ)²/(3π·ts) when ξ/ℓ is given its small-dimerisation value 1/(2·ds). -/
theorem limiting_polarisability_in_terms_of_decay_length (ts ds : ℝ) (hts : 0 < ts) (hds : 0 < ds) :
    1 / (6 * π * ts * ds ^ 2) = 2 * (1 / (2 * ds)) ^ 2 / (3 * π * ts) := by
  ring

end SmallGapPolarisabilityOfADimerised
